import Mathlib

/-!
# Lepton loop in the anomalous magnetic moment: from the Feynman parameter to the photon momentum

A lepton of mass m receives a contribution to its anomaly (g−2)/2 from the vacuum-polarisation loop of a second lepton. In QED at order α², this loop acts as a superposition of massive photon propagators 1/(Q² + λ²), where Q is the Euclidean photon momentum and λ the photon mass. The premise is that one such propagator gives the anomaly (α/π)K, where K is the integral of x²(1−x)/(x² + (1−x)z) over 0 < x < 1. Here x is the Feynman parameter and z = λ²/m².

The substitution t = x²/(1−x), with Q² = m²t, turns the loop contribution into one integral over t of the vacuum-polarisation function times the weight w = (1−x)/(dt/dx). The theorems give two steps of this substitution. In them, deriv (fun x ↦ x ^ 2 / (1 - x)) x is dt/dx.
-/

open Real

namespace LeptonLoopInTheAnomalousMagnetic

/-- For x > 0, z > 0 and nonzero denominators, the one-loop vertex integrand x²(1−x)/(x² + (1−x)z) equals (1−x)·t/(t + z), where t = x²/(1−x). -/
theorem vertex_integrand_in_momentum_variable (x z : ℝ) (hx : 0 < x) (hz : 0 < z) (hne : x ^ 2 + (1 - x) * z ≠ 0)
    (hne1 : x ^ 2 / (1 - x) + z ≠ 0) (hne2 : 1 - x ≠ 0) :
    x ^ 2 * (1 - x) / (x ^ 2 + (1 - x) * z) = (1 - x) * (x ^ 2 / (1 - x)) / (x ^ 2 / (1 - x) + z) := by
  field_simp

/-- With t = x²/(1−x), the weight (1−x)/(dt/dx) equals (1−x)³/(x(2−x)), for x > 0 and nonzero denominators. -/
theorem momentum_weight_in_feynman_parameter (x : ℝ) (hx : 0 < x) (hne : deriv (fun x ↦ x ^ 2 / (1 - x)) x ≠ 0) (hne1 : 1 - x ≠ 0)
    (hne2 : x * (2 - x) ≠ 0) :
    (1 - x) / deriv (fun x ↦ x ^ 2 / (1 - x)) x = (1 - x) ^ 3 / (x * (2 - x)) := by
  have hder : HasDerivAt (fun x ↦ x ^ 2 / (1 - x)) _ x :=
    ((hasDerivAt_id' _).fun_pow 2).fun_div ((hasDerivAt_id' _).const_sub 1) hne1
  rw [hder.deriv]
  grind

end LeptonLoopInTheAnomalousMagnetic
